import Mathlib

/-!
# Mott scattering: the Sherman function of a two-wave model and of the Coulomb field

Unpolarised Dirac electrons scatter off a fixed point nucleus of charge number Z, without recoil or radiation. The Sherman function S is their polarisation along the normal (incoming × outgoing direction). Here th is the scattering angle θ, sh = sin(θ/2), ch = cos(θ/2), bv is the speed divided by that of light, and gz = Zα, with α the fine-structure constant.

Two expressions are taken as given. A model keeping only the s₁/₂ and p₁/₂ waves, with phase-shift tangents Zα(E±m)/(2p) (total energy E, mass m, momentum p, natural units), has

S = −gz·bv·√(1−bv²)·sh·ch/[1−bv²·sh²+(gz·bv·ch/2)²].

For the Coulomb field, the second Born approximation gives, to first order in Zα, the Sherman function

Scoul = 2·gz·bv·√(1−bv²)·sh³·ln(sh)/[ch·(1−bv²·sh²)].

Slin is the model's first-order term in Zα. The angular factor Gf = −2(sh²/ch²)·ln(sh) equals −zz·ln(zz)/(1−zz) in the variable zz = sin²(θ/2).
-/

open Real

namespace MottScatteringTheShermanFunctionOf

/-- The term of first order in Zα of the two-wave model's Sherman function, that is, Zα times its derivative with respect to Zα at zero coupling, is Slin = −gz·bv·√(1−bv²)·sh·ch/(1−bv²·sh²). -/
theorem model_sherman_first_order_term (th bv gz ch sh Slin : ℝ) (hth : 0 < th) (hbv : 0 < bv) (hgz : 0 < gz)
    (hne : 1 - bv ^ 2 * sh ^ 2 ≠ 0)
    (hne1 : 1 - bv ^ 2 * (sin (th / 2)) ^ 2 + (0 * bv * cos (th / 2) / 2) ^ 2 ≠ 0)
    (ech : ch = cos (th / 2)) (esh : sh = sin (th / 2))
    (eSlin : Slin = (-gz) * bv * √(1 - bv ^ 2) * sh * ch / (1 - bv ^ 2 * sh ^ 2)) :
    gz * deriv (fun gz ↦ (-gz) * bv * √(1 - bv ^ 2) * sin (th / 2) * cos (th / 2) / (1 - bv ^ 2 * (sin (th / 2)) ^ 2 + (gz * bv * cos (th / 2) / 2) ^ 2)) 0 = Slin := by
  subst eSlin esh ech
  have hder : HasDerivAt (fun gz ↦ (-gz) * bv * √(1 - bv ^ 2) * sin (th / 2) * cos (th / 2) / (1 - bv ^ 2 * (sin (th / 2)) ^ 2 + (gz * bv * cos (th / 2) / 2) ^ 2)) _ 0 :=
    (((((hasDerivAt_id' _).fun_neg.mul_const bv).mul_const (√(1 - bv ^ 2))).mul_const (sin (th / 2))).mul_const (cos (th / 2))).fun_div ((((((hasDerivAt_id' _).mul_const bv).mul_const (cos (th / 2))).div_const 2).fun_pow 2).const_add (1 - bv ^ 2 * (sin (th / 2)) ^ 2)) (by positivity)
  rw [hder.deriv]
  field_simp
  ring

/-- The model's first-order term Slin, multiplied by the angular factor Gf, equals the first-order Coulomb expression Scoul. -/
theorem coulomb_sherman_eq_model_first_order_mul_angular_factor (th bv gz ch sh Gf Scoul Slin : ℝ) (hth : 0 < th) (hbv : 0 < bv) (hgz : 0 < gz)
    (hne : ch ^ 2 ≠ 0) (hne1 : ch * (1 - bv ^ 2 * sh ^ 2) ≠ 0)
    (hne2 : 1 - bv ^ 2 * sh ^ 2 ≠ 0) (ech : ch = cos (th / 2)) (esh : sh = sin (th / 2))
    (eGf : Gf = (-2) * sh ^ 2 / ch ^ 2 * log sh)
    (eScoul : Scoul = 2 * gz * bv * √(1 - bv ^ 2) * sh ^ 3 * log sh / (ch * (1 - bv ^ 2 * sh ^ 2)))
    (eSlin : Slin = (-gz) * bv * √(1 - bv ^ 2) * sh * ch / (1 - bv ^ 2 * sh ^ 2)) :
    Slin * Gf = Scoul := by
  subst eSlin eScoul eGf esh ech
  field_simp

/-- For zz > 0 and zz ≠ 1, the derivative of the angular factor −zz·ln(zz)/(1−zz) with respect to zz is (zz − 1 − ln(zz))/(1−zz)². -/
theorem angular_factor_derivative (zz : ℝ) (hzz : 0 < zz) (hne : 1 - zz ≠ 0) (hne1 : (1 - zz) ^ 2 ≠ 0) :
    deriv (fun zz ↦ (-zz) * log zz / (1 - zz)) zz = (zz - 1 - log zz) / (1 - zz) ^ 2 := by
  have hder : HasDerivAt (fun zz ↦ (-zz) * log zz / (1 - zz)) _ zz :=
    ((hasDerivAt_id' _).fun_neg.fun_mul ((hasDerivAt_id' _).log (by positivity))).fun_div ((hasDerivAt_id' _).const_sub 1) hne
  rw [hder.deriv]
  field_simp
  ring

end MottScatteringTheShermanFunctionOf
